import Mathlib

/-!
# Edge debonding of a compressed TaN film on SiCOH: energy release and inversion from strains

A homogeneous, isotropic, linear elastic TaN film of thickness t, Young's modulus Y and Poisson's ratio n lies on SiCOH. The bonded film has stresses σxx = σyy = −q (tension positive) and σzz = 0, hence in-plane contraction α = (1 − n)q/Y and normal expansion β = 2nq/Y. The quantities q, Y, n and t are positive.

A long, steady debond runs inward from a free edge, its front parallel to y, without external load. The detached strip stays flat and slides without friction, so σxx = 0 there, while the strain εyy keeps its bonded value. Away from the front, the elastic energy per volume is (σxx² + σyy² − 2nσxxσyy)/(2Y). The debond advances once the energy released per area reaches the interface toughness.

In derivatives, the variables A and B stand for α and β; log is the natural logarithm.
-/

open Real

namespace EdgeDebondingOfACompressedTan

/-- By Hooke's law, the stresses σxx = 0 and σyy = −(1 − n)q in the detached strip give the same strain εyy as the stresses σxx = σyy = −q in the bonded film. -/
theorem detached_strip_keeps_strain_along_front (q Y n : ℝ) (hq : 0 < q) (hY : 0 < Y) (hn : 0 < n) :
    ((-(1 - n)) * q - n * 0) / Y = ((-q) - n * (-q)) / Y := by
  ring

/-- With σxx = σyy = −q, the elastic energy per volume of the bonded film is (1 − n)q²/Y. -/
theorem bonded_film_energy_density (q Y n : ℝ) (hq : 0 < q) (hY : 0 < Y) (hn : 0 < n) :
    ((-q) ^ 2 + (-q) ^ 2 - 2 * n * (-q) * (-q)) / (2 * Y) = (1 - n) * q ^ 2 / Y := by
  ring

/-- With σxx = 0 and σyy = −(1 − n)q, the elastic energy per volume of the detached strip is (1 − n)²q²/(2Y). -/
theorem detached_strip_energy_density (q Y n : ℝ) (hq : 0 < q) (hY : 0 < Y) (hn : 0 < n) :
    (0 ^ 2 + ((-(1 - n)) * q) ^ 2 - 2 * n * 0 * ((-(1 - n)) * q)) / (2 * Y) = (1 - n) ^ 2 * q ^ 2 / (2 * Y) := by
  ring

/-- The thickness times the drop in energy density from the bonded to the detached state, which is the energy released per area, equals (1 − n²)q²t/(2Y). -/
theorem energy_release_rate_from_energy_densities (q Y t n : ℝ) (hq : 0 < q) (hY : 0 < Y) (ht : 0 < t) (hn : 0 < n) :
    t * ((1 - n) * q ^ 2 / Y - (1 - n) ^ 2 * q ^ 2 / (2 * Y)) = (1 - n ^ 2) * q ^ 2 * t / (2 * Y) := by
  ring

/-- The compression and the strains of the bonded film give Young's modulus as 2q/(2α + β) = Y. -/
theorem youngs_modulus_from_stress_and_strains (q Y n : ℝ) (hq : 0 < q) (hY : 0 < Y) (hn : 0 < n)
    (hne : 2 * ((1 - n) * q / Y) + 2 * n * q / Y ≠ 0) :
    2 * q / (2 * ((1 - n) * q / Y) + 2 * n * q / Y) = Y := by
  field_simp
  ring

/-- The strains of the bonded film give Poisson's ratio as β/(2α + β) = n. -/
theorem poisson_ratio_from_strains (q Y n : ℝ) (hq : 0 < q) (hY : 0 < Y) (hn : 0 < n)
    (hne : 2 * ((1 - n) * q / Y) + 2 * n * q / Y ≠ 0) :
    2 * n * q / Y / (2 * ((1 - n) * q / Y) + 2 * n * q / Y) = n := by
  field_simp
  ring

/-- The combination q·t·α(α + β)/(2α + β) of compression, thickness and strains equals the energy released per area, (1 − n²)q²t/(2Y). -/
theorem energy_release_rate_from_stress_and_strains (q Y t n : ℝ) (hq : 0 < q) (hY : 0 < Y) (ht : 0 < t) (hn : 0 < n)
    (hne : 2 * ((1 - n) * q / Y) + 2 * n * q / Y ≠ 0) :
    q * t * ((1 - n) * q / Y) * ((1 - n) * q / Y + 2 * n * q / Y) / (2 * ((1 - n) * q / Y) + 2 * n * q / Y) = (1 - n ^ 2) * q ^ 2 * t / (2 * Y) := by
  field_simp
  ring

/-- The strains of the bonded film satisfy 2α/(2α + β) = 1 − n. -/
theorem strain_ratio_eq_one_sub_poisson_ratio (q Y n : ℝ) (hq : 0 < q) (hY : 0 < Y) (hn : 0 < n)
    (hne : 2 * ((1 - n) * q / Y) + 2 * n * q / Y ≠ 0) :
    2 * ((1 - n) * q / Y) / (2 * ((1 - n) * q / Y) + 2 * n * q / Y) = 1 - n := by
  field_simp
  ring

/-- The strains of the bonded film satisfy α/(α + β) = (1 − n)/(1 + n). -/
theorem contraction_over_strain_sum (q Y n : ℝ) (hq : 0 < q) (hY : 0 < Y) (hn : 0 < n)
    (hne : (1 - n) * q / Y + 2 * n * q / Y ≠ 0) :
    (1 - n) * q / Y / ((1 - n) * q / Y + 2 * n * q / Y) = (1 - n) / (1 + n) := by
  grind

/-- At fixed q and β, α times the derivative of the logarithm of the inferred modulus 2q/(2α + β) with respect to α equals −(1 − n). -/
theorem youngs_modulus_log_sensitivity_to_contraction (q Y n : ℝ) (hq : 0 < q) (hY : 0 < Y) (hn : 0 < n)
    (hne : 2 * ((1 - n) * q / Y) + 2 * n * q / Y ≠ 0) :
    (1 - n) * q / Y * deriv (fun A ↦ log (2 * q / (2 * A + 2 * n * q / Y))) ((1 - n) * q / Y) = -(1 - n) := by
  have hder : HasDerivAt (fun A ↦ log (2 * q / (2 * A + 2 * n * q / Y))) _ ((1 - n) * q / Y) :=
    ((hasDerivAt_const _ (2 * q)).fun_div (((hasDerivAt_id' _).const_mul 2).add_const (2 * n * q / Y)) (by positivity)).log (by positivity)
  rw [hder.deriv]
  field_simp
  ring

/-- At fixed q and α, β times the derivative of the logarithm of the inferred modulus 2q/(2α + β) with respect to β equals −n. -/
theorem youngs_modulus_log_sensitivity_to_expansion (q Y n : ℝ) (hq : 0 < q) (hY : 0 < Y) (hn : 0 < n)
    (hne : 2 * ((1 - n) * q / Y) + 2 * n * q / Y ≠ 0) :
    2 * n * q / Y * deriv (fun B ↦ log (2 * q / (2 * ((1 - n) * q / Y) + B))) (2 * n * q / Y) = -n := by
  have hder : HasDerivAt (fun B ↦ log (2 * q / (2 * ((1 - n) * q / Y) + B))) _ (2 * n * q / Y) :=
    ((hasDerivAt_const _ (2 * q)).fun_div ((hasDerivAt_id' _).const_add (2 * ((1 - n) * q / Y))) (by positivity)).log (by positivity)
  rw [hder.deriv]
  field_simp
  ring

/-- At fixed β, α times the derivative of the logarithm of the inferred Poisson's ratio β/(2α + β) with respect to α equals −(1 − n). -/
theorem poisson_ratio_log_sensitivity_to_contraction (q Y n : ℝ) (hq : 0 < q) (hY : 0 < Y) (hn : 0 < n)
    (hne : 2 * ((1 - n) * q / Y) + 2 * n * q / Y ≠ 0) :
    (1 - n) * q / Y * deriv (fun A ↦ log (2 * n * q / Y / (2 * A + 2 * n * q / Y))) ((1 - n) * q / Y) = -(1 - n) := by
  have hder : HasDerivAt (fun A ↦ log (2 * n * q / Y / (2 * A + 2 * n * q / Y))) _ ((1 - n) * q / Y) :=
    ((hasDerivAt_const _ (2 * n * q / Y)).fun_div (((hasDerivAt_id' _).const_mul 2).add_const (2 * n * q / Y)) (by positivity)).log (by positivity)
  rw [hder.deriv]
  field_simp
  ring

end EdgeDebondingOfACompressedTan
